import Mathlib

/-!
# First-order magnification and rotation of a wafer

A flat wafer is scaled about the origin by the factor 1 + e1·m, rotated about the origin by the angle e1·p, and then translated by (T_x, T_y). Here m is the relative magnification and p the rotation angle in radians, positive counterclockwise; both are taken as positive. The dimensionless number e1 scales the two together: e1 = 0 means neither magnification nor rotation, and e1 = 1 gives their full values. The point (x, y) is displaced by T_x + a₁x − a₂y along x and by T_y + a₁y + a₂x along y, with a₁ = (1 + e1·m)·cos(e1·p) − 1 and a₂ = (1 + e1·m)·sin(e1·p). The derivatives are taken with respect to e1 at e1 = 0.
-/

open Real

namespace FirstOrderMagnificationAndRotationOf

/-- The derivative of the displacement coefficient a₁ with respect to e1 at e1 = 0 is the relative magnification m. -/
theorem deriv_cos_coefficient_eq_magnification (m p : ℝ) (hm : 0 < m) (hp : 0 < p) :
    deriv (fun e1 ↦ (1 + e1 * m) * cos (e1 * p) - 1) 0 = m := by
  have hder : HasDerivAt (fun e1 ↦ (1 + e1 * m) * cos (e1 * p) - 1) _ 0 :=
    ((((hasDerivAt_id' _).mul_const m).const_add 1).fun_mul ((hasDerivAt_id' _).mul_const p).cos).sub_const 1
  rw [hder.deriv]
  norm_num

/-- The derivative of the displacement coefficient a₂ with respect to e1 at e1 = 0 is the rotation angle p. -/
theorem deriv_sin_coefficient_eq_rotation (m p : ℝ) (hm : 0 < m) (hp : 0 < p) :
    deriv (fun e1 ↦ (1 + e1 * m) * sin (e1 * p)) 0 = p := by
  have hder : HasDerivAt (fun e1 ↦ (1 + e1 * m) * sin (e1 * p)) _ 0 :=
    (((hasDerivAt_id' _).mul_const m).const_add 1).fun_mul ((hasDerivAt_id' _).mul_const p).sin
  rw [hder.deriv]
  norm_num

end FirstOrderMagnificationAndRotationOf
